import Mathlib

/-!
# Hole transport near a mobility edge: two derivative identities involving the Fermi function

Holes conduct near a valence-band mobility edge E_v. The carriers are independent fermions, scattering is elastic, and the response is linear. A state of electron energy En has the local occupation f = φ((En − μ)/kT), where φ(y) = 1/(exp(y) + 1), μ is the Fermi level and kT the thermal energy. Along the coordinate z take μ = m0 + m1·z and kT = T0 + t1·z: m0 and T0 are μ and kT at z = 0, m1 = dμ/dz, and t1 = d(kT)/dz.

The symbol xi is the reduced offset (E_v − μ)/kT. For a spectral conductivity B·(E_v − En) below the edge and zero above it, with constant B > 0, the conductivity is σ = B·kT·ln(1 + exp(xi)); this formula is background and is not proved here.
-/

open Real

namespace HoleTransportNearAMobilityEdge

/-- For linear profiles of the Fermi level and the thermal energy, with En, m0, m1, T0 and t1 positive, the gradient of the Fermi occupation at fixed energy at z = 0 is ∂f/∂z = (−∂f/∂En)·(m1 + (En − m0)·t1/T0). -/
theorem occupation_gradient_eq_neg_energy_derivative_mul_driving_term (En m0 m1 T0 t1 : ℝ) (hEn : 0 < En) (hm0 : 0 < m0) (hm1 : 0 < m1) (hT0 : 0 < T0)
    (ht1 : 0 < t1) (hne : T0 + t1 * 0 ≠ 0) :
    deriv (fun z ↦ 1 / (exp ((En - m0 - m1 * z) / (T0 + t1 * z)) + 1)) 0 = (-deriv (fun En ↦ 1 / (exp ((En - m0) / T0) + 1)) En) * (m1 + (En - m0) * t1 / T0) := by
  have hder1 : HasDerivAt (fun z ↦ 1 / (exp ((En - m0 - m1 * z) / (T0 + t1 * z)) + 1)) _ 0 :=
    (hasDerivAt_const _ 1).fun_div (((((hasDerivAt_id' _).const_mul m1).const_sub (En - m0)).fun_div (((hasDerivAt_id' _).const_mul t1).const_add T0) (by positivity)).exp.add_const 1) (by positivity)
  have hder2 : HasDerivAt (fun En ↦ 1 / (exp ((En - m0) / T0) + 1)) _ En :=
    (hasDerivAt_const _ 1).fun_div ((((hasDerivAt_id' _).sub_const m0).div_const T0).exp.add_const 1) (by positivity)
  rw [hder1.deriv, hder2.deriv]
  field_simp
  ring

/-- The derivative of ln(1 + exp(xi)) with respect to the reduced offset xi is the Fermi function φ(−xi) = 1/(exp(−xi) + 1). -/
theorem deriv_log_one_add_exp_eq_fermi_function (xi : ℝ) :
    deriv (fun xi ↦ log (1 + exp xi)) xi = 1 / (exp (-xi) + 1) := by
  have hder : HasDerivAt (fun xi ↦ log (1 + exp xi)) _ xi :=
    ((hasDerivAt_id' _).exp.const_add 1).log (by positivity)
  rw [hder.deriv]
  simp only [Real.exp_add, Real.exp_sub, Real.exp_neg]
  field_simp

end HoleTransportNearAMobilityEdge
